import Mathlib

/-!
# Temperature amplitude in a slab heated from above with an isothermal back face

Heat enters steadily through the top face of a laterally unbounded slab with constant isotropic thermal conductivity g. The back face is held at a fixed temperature, and temperature rises are counted from it. The slab has thickness d, and z is the depth below the top face, so the back face is at z = d. The entering flux is split into in-plane Fourier components, and x is the magnitude of the in-plane wavevector of one of them. For this component, the amplitude of the temperature rise at depth z, per unit amplitude of the entering flux, is sinh(x(d − z)) / (g x cosh(x d)). The quantities x, d and g are positive.
-/

open Real

namespace TemperatureAmplitudeInASlabHeated

/-- The amplitude of the temperature rise vanishes at the back face of the slab. -/
theorem temperature_amplitude_zero_at_back_face (x d g : ℝ) (hx : 0 < x) (hd : 0 < d) (hg : 0 < g) :
    sinh (x * (d - d)) / (g * x * cosh (x * d)) = 0 := by
  norm_num

/-- At the top face, minus the conductivity times the depth derivative of the temperature amplitude equals 1, the unit amplitude of the entering flux. -/
theorem unit_flux_amplitude_at_top_face (x d g : ℝ) (hx : 0 < x) (hd : 0 < d) (hg : 0 < g) :
    (-g) * deriv (fun z ↦ sinh (x * (d - z)) / (g * x * cosh (x * d))) 0 = 1 := by
  have hder : HasDerivAt (fun z ↦ sinh (x * (d - z)) / (g * x * cosh (x * d))) _ 0 :=
    (((hasDerivAt_id' _).const_sub d).const_mul x).sinh.div_const (g * x * cosh (x * d))
  rw [hder.deriv]
  field_simp
  ring

/-- At the top face, the amplitude of the temperature rise per unit flux amplitude is tanh(x d) / (g x). -/
theorem top_face_temperature_amplitude_eq_tanh (x d g : ℝ) (hx : 0 < x) (hd : 0 < d) (hg : 0 < g) :
    sinh (x * (d - 0)) / (g * x * cosh (x * d)) = tanh (x * d) / (g * x) := by
  simp only [Real.sinh_eq, Real.cosh_eq, Real.tanh_eq_sinh_div_cosh]
  field_simp
  ring

end TemperatureAmplitudeInASlabHeated
